import Mathlib

/-!
# Electron transport in a thin metal film: Boltzmann solutions and boundary conditions at the faces

A film with faces at z = 0 and z = D holds a degenerate free-electron gas with one relaxation time and bulk mean free path L. A weak uniform electric field runs parallel to the faces. For electrons with u = |v_z|/v_F (v_F the Fermi speed), let h(z) be the departure from equilibrium divided by its bulk value. The linearised Boltzmann equation reads ±L·u·dh/dz + h = 1, with + for motion towards larger z. In the two theorems with derivatives, p is the amplitude of the exponential deficit in h. Elsewhere p is the specularity (mirror-reflected fraction) of two equal faces; pa and pb are the specularities at z = 0 and z = D. At a face, outgoing h equals specularity times incoming h. The symbol q stands for exp(−D/(L·u)) and enters only as a positive number. All variables are assumed positive.
-/

open Real

namespace ElectronTransportInAThinMetal

/-- For electrons moving away from the face z = 0, the profile h = 1 − p·exp(−z/(L·u)) with deficit amplitude p satisfies L·u·dh/dz + h = 1. -/
theorem profile_leaving_lower_face_solves_boltzmann_equation (u z L p : ℝ) (hu : 0 < u) (hz : 0 < z) (hL : 0 < L) (hp : 0 < p) :
    L * u * deriv (fun z ↦ 1 - p * exp ((-z) / (L * u))) z + 1 - p * exp ((-z) / (L * u)) = 1 := by
  have hder : HasDerivAt (fun z ↦ 1 - p * exp ((-z) / (L * u))) _ z :=
    (((hasDerivAt_id' _).fun_neg.div_const (L * u)).exp.const_mul p).const_sub 1
  rw [hder.deriv]
  field_simp
  ring

/-- For electrons moving away from the face z = D, the profile h = 1 − p·exp(−(D − z)/(L·u)) with deficit amplitude p satisfies −L·u·dh/dz + h = 1. -/
theorem profile_leaving_upper_face_solves_boltzmann_equation (u z L D p : ℝ) (hu : 0 < u) (hz : 0 < z) (hL : 0 < L) (hD : 0 < D) (hp : 0 < p) :
    (-L) * u * deriv (fun z ↦ 1 - p * exp ((-(D - z)) / (L * u))) z + 1 - p * exp ((-(D - z)) / (L * u)) = 1 := by
  have hder : HasDerivAt (fun z ↦ 1 - p * exp ((-(D - z)) / (L * u))) _ z :=
    ((((hasDerivAt_id' _).const_sub D).fun_neg.div_const (L * u)).exp.const_mul p).const_sub 1
  rw [hder.deriv]
  field_simp
  ring

/-- The deficit amplitudes A = (1 − pa + pa(1 − pb)q)/(1 − pa·pb·q²) at z = 0 and B = (1 − pb + pb(1 − pa)q)/(1 − pa·pb·q²) at z = D satisfy the boundary condition 1 − A = pa(1 − qB) at z = 0, provided the denominator is nonzero. -/
theorem unequal_face_amplitudes_satisfy_lower_boundary_condition (q pa pb : ℝ) (hq : 0 < q) (hpa : 0 < pa) (hpb : 0 < pb) (hne : 1 - pa * pb * q ^ 2 ≠ 0) :
    1 - (1 - pa + pa * (1 - pb) * q) / (1 - pa * pb * q ^ 2) = pa * (1 - q * (1 - pb + pb * (1 - pa) * q) / (1 - pa * pb * q ^ 2)) := by
  field_simp
  ring

/-- For two faces of equal specularity p, with 1 − pq ≠ 0, the deficit amplitude A = (1 − p)/(1 − pq) satisfies the boundary condition 1 − A = p(1 − qA). -/
theorem equal_face_amplitude_satisfies_boundary_condition (p q : ℝ) (hp : 0 < p) (hq : 0 < q) (hne : 1 - p * q ≠ 0) :
    1 - (1 - p) / (1 - p * q) = p * (1 - q * (1 - p) / (1 - p * q)) := by
  field_simp
  ring

/-- For two faces of equal specularity p, with 1 − pq ≠ 0, the factor (1 − q)/(1 − pq) that appears in the thickness-averaged deficit equals 1 − (1 − p)q/(1 − pq). -/
theorem equal_face_deficit_factor_eq_one_sub_correction (p q : ℝ) (hp : 0 < p) (hq : 0 < q) (hne : 1 - p * q ≠ 0) :
    (1 - q) / (1 - p * q) = 1 - (1 - p) * q / (1 - p * q) := by
  grind

end ElectronTransportInAThinMetal
